import Mathlib

/-!
# Resonant power of a velocity-damped vibration harvester

A proof mass m sits on a spring in a frame whose prescribed sinusoidal acceleration has peak value A and angular frequency w. The mass is driven at resonance, with spring constant m·w². A mechanical and an electrical damper act on its motion relative to the frame. Their damping ratios zd (mechanical) and ze (electrical) are the damping coefficients divided by 2·m·w. The time-averaged power taken by the electrical damper is P = m·ze·A²/(4·w·(ze + zd)²); this formula is a premise. PM = m·A²/(16·zd·w) is the largest value of P as ze varies at fixed m, A, w and zd. In the force identity, G is the instantaneous inertial driving force, −m times the frame acceleration, v is the velocity of the mass relative to the frame, and c1 is the mechanical damping coefficient.
-/

open Real

namespace ResonantPowerOfAVelocityDamped

/-- The derivative of the harvested power with respect to the electrical damping ratio ze, at fixed m, A, w and zd, is m·A²·(zd − ze)/(4·w·(ze + zd)³). -/
theorem deriv_power_wrt_electrical_damping_ratio (m A w ze zd : ℝ) (hm : 0 < m) (hA : 0 < A) (hw : 0 < w) (hze : 0 < ze) (hzd : 0 < zd) :
    deriv (fun ze ↦ m * ze * A ^ 2 / (4 * w * (ze + zd) ^ 2)) ze = m * A ^ 2 * (zd - ze) / (4 * w * (ze + zd) ^ 3) := by
  have hder : HasDerivAt (fun ze ↦ m * ze * A ^ 2 / (4 * w * (ze + zd) ^ 2)) _ ze :=
    (((hasDerivAt_id' _).const_mul m).mul_const (A ^ 2)).fun_div ((((hasDerivAt_id' _).add_const zd).fun_pow 2).const_mul (4 * w)) (by positivity)
  rw [hder.deriv]
  field_simp
  ring

/-- When the electrical damping ratio equals the mechanical one, the power formula gives PM. -/
theorem power_at_matched_damping (m A w zd PM : ℝ) (hm : 0 < m) (hA : 0 < A) (hw : 0 < w) (hzd : 0 < zd)
    (ePM : PM = m * A ^ 2 / (16 * zd * w)) :
    m * zd * A ^ 2 / (4 * w * (zd + zd) ^ 2) = PM := by
  subst ePM
  field_simp
  ring

/-- The harvested power P falls short of PM by PM times the square of (ze − zd)/(ze + zd). -/
theorem power_shortfall_from_matched_value (m A w ze zd P PM : ℝ) (hm : 0 < m) (hA : 0 < A) (hw : 0 < w) (hze : 0 < ze)
    (hzd : 0 < zd) (eP : P = m * ze * A ^ 2 / (4 * w * (ze + zd) ^ 2))
    (ePM : PM = m * A ^ 2 / (16 * zd * w)) :
    PM - P = PM * ((ze - zd) / (ze + zd)) ^ 2 := by
  subst ePM eP
  field_simp
  ring

/-- For positive G and v, the instantaneous power supplied by the driving force minus the mechanical damping loss equals G²/(4·c1) minus c1 times the square of v − G/(2·c1). -/
theorem drive_power_minus_mechanical_loss_complete_square (G v c1 : ℝ) (hG : 0 < G) (hv : 0 < v) (hc1 : 0 < c1) :
    G * v - c1 * v ^ 2 = G ^ 2 / (4 * c1) - c1 * (v - G / (2 * c1)) ^ 2 := by
  field_simp
  ring

/-- With an electrical damping ratio four times the mechanical one, the harvested power is 16/25 of PM. -/
theorem power_ratio_at_four_times_matched_damping (m A w zd PM : ℝ) (hm : 0 < m) (hA : 0 < A) (hw : 0 < w) (hzd : 0 < zd)
    (ePM : PM = m * A ^ 2 / (16 * zd * w)) :
    m * (4 * zd) * A ^ 2 / (4 * w * (4 * zd + zd) ^ 2) / PM = 16 / 25 := by
  subst ePM
  field_simp
  ring

/-- With an electrical damping ratio one quarter of the mechanical one, the harvested power is 16/25 of PM. -/
theorem power_ratio_at_quarter_of_matched_damping (m A w zd PM : ℝ) (hm : 0 < m) (hA : 0 < A) (hw : 0 < w) (hzd : 0 < zd)
    (ePM : PM = m * A ^ 2 / (16 * zd * w)) :
    m * (zd / 4) * A ^ 2 / (4 * w * (zd / 4 + zd) ^ 2) / PM = 16 / 25 := by
  subst ePM
  field_simp
  ring

/-- If the mechanical damping ratio is halved from zd to zd/2 while the electrical one stays at zd, the harvested power is 16/9 of PM, the matched power before the change. -/
theorem power_ratio_after_halving_mechanical_damping (m A w zd PM : ℝ) (hm : 0 < m) (hA : 0 < A) (hw : 0 < w) (hzd : 0 < zd)
    (ePM : PM = m * A ^ 2 / (16 * zd * w)) :
    m * zd * A ^ 2 / (4 * w * (zd + zd / 2) ^ 2) / PM = 16 / 9 := by
  subst ePM
  field_simp
  ring

end ResonantPowerOfAVelocityDamped
